import Mathlib

/-!
# Drag on a slow charge in an electron gas: the weight of the partly occupied shells

A screened charge, such as an antiproton, moves at constant velocity v through a zero-temperature gas of independent electrons and scatters them elastically and with spherical symmetry. The speed ratio is u = v/v_F, with v_F the Fermi velocity and 0 < u ≤ 1. In the projectile frame the Fermi sphere, of radius k_F, is displaced by u·k_F. The variable t labels the shell of wave number k = k_F(1 + t). For −u < t < u, a shell's occupied part is the cap cos ϑ > mucap, where ϑ is the angle between the wave vector and −v, and mucap = ((1 + t)² + u² − 1)/(2u(1 + t)). The stopping power is proportional to the integral over −u < t < u of k²σ_tr(k)·Wt/u², with σ_tr the transport cross section and Wt = (u² − t²)((2 + t)² − u²) the weight.
-/

open Real

namespace DragOnASlowChargeIn

/-- For u > 0 and 2u(1 + t) ≠ 0, the cosine mucap at the edge of the occupied cap satisfies 4u²(1 + t)²(1 − mucap²) = Wt, the weight of the shell in the stopping power. -/
theorem shell_weight_from_cap_cosine (u t Wt mucap : ℝ) (hu : 0 < u) (hne : 2 * u * (1 + t) ≠ 0)
    (eWt : Wt = (u ^ 2 - t ^ 2) * ((2 + t) ^ 2 - u ^ 2))
    (emucap : mucap = ((1 + t) ^ 2 + u ^ 2 - 1) / (2 * u * (1 + t))) :
    4 * u ^ 2 * (1 + t) ^ 2 * (1 - mucap ^ 2) = Wt := by
  subst emucap eWt
  grind

/-- For u > 0, the even part of the weight Wt in t, that is, the mean of its values at t and −t, equals 4(u² − t²) − (u² − t²)². -/
theorem even_part_of_shell_weight (u t Wt : ℝ) (hu : 0 < u) (eWt : Wt = (u ^ 2 - t ^ 2) * ((2 + t) ^ 2 - u ^ 2)) :
    (Wt + (u ^ 2 - (-t) ^ 2) * ((2 + (-t)) ^ 2 - u ^ 2)) / 2 = 4 * (u ^ 2 - t ^ 2) - (u ^ 2 - t ^ 2) ^ 2 := by
  subst eWt
  ring

end DragOnASlowChargeIn
